import Mathlib

/-!
# Quarter-wave and half-wave emissivities of a film-covered substrate

A transparent film of real refractive index n lies on an opaque substrate of real refractive index s, below a gas of index 1. The interfaces are flat and parallel, and the substrate absorbs weakly but is thick enough to absorb all light that enters it. Film and substrate share one temperature, and their thermal emission is viewed along the surface normal at the vacuum wavelength λ. The emissivity has one extreme at the half-wave thicknesses, which are the integer multiples of λ/(2n) including zero, and the other at the quarter-wave thicknesses, which are the odd multiples of λ/(4n). The quarter-wave emissivity divided by the half-wave emissivity is the square of the amplitude ratio n(1 + s)/(n² + s).
-/

open Real

namespace QuarterWaveAndHalfWaveEmissivities

/-- The numerator of the amplitude ratio minus its denominator equals the product of n − 1, the index difference between film and gas, and s − n, the index difference between substrate and film. -/
theorem amplitude_ratio_numerator_sub_denominator (n s : ℝ) (hn : 0 < n) (hs : 0 < s) :
    n * (1 + s) - (n ^ 2 + s) = (n - 1) * (s - n) := by
  ring

/-- The derivative of the amplitude ratio with respect to the film index n, at fixed substrate index s, is (1 + s)(s − n²)/(n² + s)². -/
theorem deriv_amplitude_ratio_wrt_film_index (n s : ℝ) (hn : 0 < n) (hs : 0 < s) :
    deriv (fun n ↦ n * (1 + s) / (n ^ 2 + s)) n = (1 + s) * (s - n ^ 2) / (n ^ 2 + s) ^ 2 := by
  have hder : HasDerivAt (fun n ↦ n * (1 + s) / (n ^ 2 + s)) _ n :=
    ((hasDerivAt_id' _).mul_const (1 + s)).fun_div (((hasDerivAt_id' _).fun_pow 2).add_const s) (by positivity)
  rw [hder.deriv]
  ring

end QuarterWaveAndHalfWaveEmissivities
